import Mathlib

/-!
# Distinguishing neighbouring Hamming distances in a flash search array

In a flash search array, each bit of a word that disagrees with the query adds one cell current to the word's sense line; all other cells carry no current. The mismatch currents are independent, with equal means and equal relative standard deviation s. Neighbouring Hamming distances count as separated if their intervals of mean line current ± z standard deviations (z > 0) do not overlap, though they may touch. This requires the sum of the square roots of the two distances to be at most 1/(z·s).

The symbol D has two meanings. In sqrt_distance_from_root_sum, D is the smaller of the two neighbouring Hamming distances, taken as a positive real number, and D + 1 is the larger. In distance_bound_expanded, D is the ratio 1/(z·s); for D ≥ 1, the bound on the smaller distance is (D − 1/D)²/4.
-/

open Real

namespace DistinguishingNeighbouringHammingDistancesInA

/-- Half the difference between the sum of the square roots of two neighbouring Hamming distances and the reciprocal of that sum equals the square root of the smaller distance. -/
theorem sqrt_distance_from_root_sum (D : ℝ) (hD : 0 < D) :
    (√D + √(D + 1) - 1 / (√D + √(D + 1))) / 2 = √D := by
  grind

/-- The expression (D − 1/D)²/4 for the distance bound, with D = 1/(z·s) > 0, equals D²/4 − 1/2 + 1/(4D²). -/
theorem distance_bound_expanded (D : ℝ) (hD : 0 < D) :
    (D - 1 / D) ^ 2 / 4 = D ^ 2 / 4 - 1 / 2 + 1 / (4 * D ^ 2) := by
  field_simp
  ring

end DistinguishingNeighbouringHammingDistancesInA
